import Mathlib

/-!
# Compact-layer capacitance from nonlocal solvent response

An ideal planar metal electrode faces a 1:1 electrolyte whose point ions can reach the surface and obey Boltzmann statistics. The electrode charge is small. The solvent responds linearly and nonlocally, with dielectric function ε(k) = ε_s(1 + k²Λ²)/(1 + rk²Λ²) at wavenumber k, and the wall is treated by specular reflection. Here r = ε_s/ε_∗ is the ratio of the long-wavelength to the short-wavelength permittivity, and Λ is the length separating the two regimes.

In the theorems, x = kΛ is the scaled wavenumber and q = Λ/λ_D, where λ_D is the Debye length defined with ε_s. The symbol f is the closed form of the inverse capacitance per area, 1/C, divided by its linear Gouy–Chapman value λ_D/(ε₀ε_s).
-/

open Real

namespace CompactLayerCapacitanceFromNonlocalSolvent

/-- For positive scaled wavenumber x and positive q, the sum x² + q²/x² in the denominator of the capacitance integral equals (x − q/x)² + 2q. -/
theorem capacitance_integrand_complete_square (x q : ℝ) (hx : 0 < x) (hq : 0 < q) :
    x ^ 2 + q ^ 2 / x ^ 2 = (x - q / x) ^ 2 + 2 * q := by
  field_simp
  ring

/-- The two-term inverse capacitance (diffuse layer plus compact layer), divided by the closed form, equals √(1 + 2q + rq²) · (1 − q/(1 + rq)). -/
theorem two_term_over_closed_form_inverse_capacitance (q r f : ℝ) (hq : 0 < q) (hr : 0 < r) (ef : f = (1 + r * q) / √(1 + 2 * q + r * q ^ 2)) :
    (1 / q + r - 1) / (f / q) = √(1 + 2 * q + r * q ^ 2) * (1 - q / (1 + r * q)) := by
  subst ef
  field_simp

end CompactLayerCapacitanceFromNonlocalSolvent
